import Mathlib

/-!
# Better dielectric or better metal in a driven RC wire

A uniform wire of length LL, with resistance rr and capacitance cc per length and no inductance or leakage, connects a step source of resistance RR to a load capacitance CC. Its mean (Elmore) delay is taken as τ = RR·CC + RR·cc·LL + rr·LL·CC + rr·cc·LL²/2. A better dielectric multiplies cc by 1−x; a better metal multiplies rr by 1−x.

The length a = RR/rr is that of wire with the driver's resistance, b = CC/cc that of wire with the load's capacitance, and u is the wire length as a variable.

With Laplace variable s, z = s·(1−x)·rr·cc·LL². The better-metal transfer function has its n-th pole at z = −k², contributing the factor 1/(1 + z/k²), while 1 + z/(nπ)² is the n-th factor of Euler's product for sinh(√z)/√z.
-/

open Real

namespace BetterDielectricOrBetterMetalIn

/-- For equal cuts x, the mean delay with the better metal minus the mean delay with the better dielectric is x·LL·(RR·cc − rr·CC). -/
theorem mean_delay_metal_minus_dielectric (rr cc RR CC LL x : ℝ) (hrr : 0 < rr) (hcc : 0 < cc) (hRR : 0 < RR) (hCC : 0 < CC)
    (hLL : 0 < LL) (hx : 0 < x) :
    RR * CC + RR * cc * LL + (1 - x) * rr * LL * CC + (1 - x) * rr * cc * LL ^ 2 / 2 - (RR * CC + RR * ((1 - x) * cc) * LL + rr * LL * CC + rr * ((1 - x) * cc) * LL ^ 2 / 2) = x * LL * (RR * cc - rr * CC) := by
  ring

/-- The ratio of cc·∂τ/∂cc to rr·∂τ/∂rr, the latter assumed nonzero, is (2·RR/rr + LL)/(2·CC/cc + LL). This is the ratio of the mean delay's logarithmic sensitivities to wire capacitance and wire resistance. -/
theorem ratio_of_delay_sensitivities (rr cc RR CC LL : ℝ) (hrr : 0 < rr) (hcc : 0 < cc) (hRR : 0 < RR) (hCC : 0 < CC)
    (hLL : 0 < LL)
    (hne : rr * deriv (fun rr ↦ RR * CC + RR * cc * LL + rr * LL * CC + rr * cc * LL ^ 2 / 2) rr ≠ 0) :
    cc * deriv (fun cc ↦ RR * CC + RR * cc * LL + rr * LL * CC + rr * cc * LL ^ 2 / 2) cc / (rr * deriv (fun rr ↦ RR * CC + RR * cc * LL + rr * LL * CC + rr * cc * LL ^ 2 / 2) rr) = (2 * RR / rr + LL) / (2 * CC / cc + LL) := by
  have hder1 : HasDerivAt (fun cc ↦ RR * CC + RR * cc * LL + rr * LL * CC + rr * cc * LL ^ 2 / 2) _ cc :=
    (((((hasDerivAt_id' _).const_mul RR).mul_const LL).const_add (RR * CC)).add_const (rr * LL * CC)).fun_add ((((hasDerivAt_id' _).const_mul rr).mul_const (LL ^ 2)).div_const 2)
  have hder2 : HasDerivAt (fun rr ↦ RR * CC + RR * cc * LL + rr * LL * CC + rr * cc * LL ^ 2 / 2) _ rr :=
    ((((hasDerivAt_id' _).mul_const LL).mul_const CC).const_add (RR * CC + RR * cc * LL)).fun_add ((((hasDerivAt_id' _).mul_const cc).mul_const (LL ^ 2)).div_const 2)
  rw [hder1.deriv, hder2.deriv]
  field_simp

/-- The derivative of the sensitivity ratio (2a + u)/(2b + u) with respect to the wire length u is 2(b − a)/(2b + u)². -/
theorem sensitivity_ratio_derivative_in_length (a b u : ℝ) (ha : 0 < a) (hb : 0 < b) (hu : 0 < u) :
    deriv (fun u ↦ (2 * a + u) / (2 * b + u)) u = 2 * (b - a) / (2 * b + u) ^ 2 := by
  have hder : HasDerivAt (fun u ↦ (2 * a + u) / (2 * b + u)) _ u :=
    ((hasDerivAt_id' _).const_add (2 * a)).fun_div ((hasDerivAt_id' _).const_add (2 * b)) (by positivity)
  rw [hder.deriv]
  ring

/-- For positive k, z and n, the Euler factor 1 + z/(nπ)² times the pole factor 1/(1 + z/k²) equals p + (1 − p)/(1 + z/k²), where p = (k/(nπ))². -/
theorem euler_factor_times_pole_factor_decomposition (k z n : ℝ) (hk : 0 < k) (hz : 0 < z) (hn : 0 < n) :
    (1 + z / (n * π) ^ 2) / (1 + z / k ^ 2) = (k / (n * π)) ^ 2 + (1 - (k / (n * π)) ^ 2) / (1 + z / k ^ 2) := by
  field_simp
  ring

end BetterDielectricOrBetterMetalIn
